import Mathlib

/-!
# Real-space transfer between two semiconductor layers: populations and mean mobility

Electrons move between two adjoining semiconductor layers that conduct in parallel. Layer 1 has the lower conduction-band edge and the higher mobility.

In the first theorem, all electrons start in layer 1 at time t = 0, the electron temperature is fixed, and none enter or leave the pair. There a is the transfer rate per electron from layer 1 to layer 2, and b is the return rate per electron.

In the other theorems, r is the number of electrons in layer 2 divided by the number in layer 1. The mobilities of layers 1 and 2 are b1 and b2, and the mean mobility over all electrons is (b1 + r·b2)/(1 + r). The sensitivity g is minus the derivative of the logarithm of this mean with respect to ln r. In the last two theorems, b is the mobility ratio b1/b2, and g = r(b − 1)/((1 + r)(b + r)).
-/

open Real

namespace RealSpaceTransferBetweenTwoSemiconductor

/-- The fraction of electrons in layer 2, a/(a + b) · (1 − exp(−(a + b)t)), satisfies the rate equation: its time derivative is a times the fraction in layer 1 minus b times the fraction in layer 2. -/
theorem layer_two_fraction_satisfies_rate_equation (t a b : ℝ) (ht : 0 < t) (ha : 0 < a) (hb : 0 < b) :
    deriv (fun t ↦ a / (a + b) * (1 - exp ((-(a + b)) * t))) t = a * (1 - a / (a + b) * (1 - exp ((-(a + b)) * t))) - b * a / (a + b) * (1 - exp ((-(a + b)) * t)) := by
  have hder : HasDerivAt (fun t ↦ a / (a + b) * (1 - exp ((-(a + b)) * t))) _ t :=
    (((hasDerivAt_id' _).const_mul (-(a + b))).exp.const_sub 1).const_mul (a / (a + b))
  rw [hder.deriv]
  field_simp
  ring

/-- The derivative of the logarithm of the mean mobility with respect to ln r is −r(b1 − b2)/((1 + r)(b1 + r·b2)). -/
theorem log_derivative_of_mean_mobility (r b1 b2 : ℝ) (hr : 0 < r) (hb1 : 0 < b1) (hb2 : 0 < b2) :
    r * deriv (fun r ↦ log ((b1 + r * b2) / (1 + r))) r = (-r) * (b1 - b2) / ((1 + r) * (b1 + r * b2)) := by
  have hder : HasDerivAt (fun r ↦ log ((b1 + r * b2) / (1 + r))) _ r :=
    ((((hasDerivAt_id' _).mul_const b2).const_add b1).fun_div ((hasDerivAt_id' _).const_add 1) (by positivity)).log (by positivity)
  rw [hder.deriv]
  field_simp
  ring

/-- The derivative of the sensitivity g with respect to the population ratio r is zero where r equals the square root of the mobility ratio b. -/
theorem sensitivity_stationary_at_sqrt_mobility_ratio (b : ℝ) (hb : 0 < b) :
    deriv (fun r ↦ r * (b - 1) / ((1 + r) * (b + r))) (√b) = 0 := by
  have hder : HasDerivAt (fun r ↦ r * (b - 1) / ((1 + r) * (b + r))) _ (√b) :=
    ((hasDerivAt_id' _).mul_const (b - 1)).fun_div (((hasDerivAt_id' _).const_add 1).fun_mul ((hasDerivAt_id' _).const_add b)) (by positivity)
  rw [hder.deriv]
  grind

/-- At the population ratio r = √b, the sensitivity g equals (√b − 1)/(√b + 1). -/
theorem sensitivity_at_sqrt_mobility_ratio (b : ℝ) (hb : 0 < b) :
    √b * (b - 1) / ((1 + √b) * (b + √b)) = (√b - 1) / (√b + 1) := by
  grind

end RealSpaceTransferBetweenTwoSemiconductor
